# For an orthogonal projector P commuting with a symmetric Hessian matrix H, (1 − 2P)H is positive definite exactly when H is invertible and P projects onto the span of its negative modes

Q: My saddle search takes k orthonormal Hessian eigenvectors as the columns of V, reverses the gradient g along them, and moves the geometry R against the resulting vector g′:

g′ = g − 2V(Vᵀg)

R_new = R − αg′

How do I know that this settles on the saddle I want, and what could an abstract theorem about operators say about it?

A: Put P = VVᵀ. Near a stationary point the gradient is Hδ, where δ is the displacement from that point. With P held fixed, one step gives

δ_new = (1 − αA)δ, A = (1 − 2P)H.

If A is symmetric and positive definite, a small enough α > 0 shrinks every displacement. The theorem says when A has that property, in this quadratic model with a fixed projector that commutes with H: H must be invertible, and the range of P must be the span of all eigenvectors with negative eigenvalue. The convergence of the iteration is my reading of that condition; the theorems are about A alone.

Q: What is the space of displacements in the formal version?

A: A real inner product space `E`. Finite dimension is added where an eigenbasis is needed.

In Lean 4 with Mathlib:

```lean
import Mathlib

open scoped InnerProductSpace

namespace HighIndexClimbing

noncomputable section

variable {E : Type*} [NormedAddCommGroup E] [InnerProductSpace ℝ E]
```

Q: And is the projector really orthogonal, or merely idempotent?

A: Orthogonal: it is symmetric and satisfies P² = P. The product `P * P` is composition of operators. Your VVᵀ qualifies because the columns of V are orthonormal.

```lean
/-- An orthogonal projector: a symmetric idempotent operator. -/
def IsOrthProjector (P : Module.End ℝ E) : Prop :=
  LinearMap.IsSymmetric P ∧ P * P = P
```

The operator A is called `reflected H P`. It acts on the Hessian's output, just as your code acts on the gradient.

```lean
/-- The reflected Hessian, the operator `(1 - 2P)H`. -/
def reflected (H P : Module.End ℝ E) : Module.End ℝ E :=
  (1 - (2 : ℝ) • P) * H
```

Q: "Positive definite" often includes symmetry. Does it here?

A: No. It means only that ⟨x, Ax⟩ > 0 for every nonzero x, and symmetry is proved separately.

```lean
/-- The quadratic form of `A` is positive on every nonzero displacement. -/
def IsPosDef (A : Module.End ℝ E) : Prop :=
  ∀ x : E, x ≠ 0 → 0 < ⟪x, A x⟫_ℝ
```

Q: What about degenerate negative modes, where the eigenvectors aren't unique?

A: The definition takes the span of all of them, so no choice of basis enters. The zero vector also satisfies the defining equation, which doesn't change the span.

```lean
/-- The unstable space: the span of all eigenvectors of `H` with negative eigenvalue. -/
def unstableSpace (H : Module.End ℝ E) : Submodule ℝ E :=
  Submodule.span ℝ {v | ∃ μ : ℝ, μ < 0 ∧ H v = μ • v}
```

Q: Then show me that A is symmetric. A product of symmetric operators usually isn't.

A: Here the factors commute. First write out the action, which holds by definition:

Ax = Hx − 2PHx.

```lean
/-- The reflected Hessian acts by `x ↦ Hx - 2PHx`. -/
theorem reflected_apply (H P : Module.End ℝ E) (x : E) :
    reflected H P x = H x - (2 : ℝ) • P (H x) := rfl
```

Then move H and P across the inner product and use PH = HP:

⟨Ax, y⟩ = ⟨Hx, y⟩ − 2⟨PHx, y⟩ = ⟨x, Hy⟩ − 2⟨x, HPy⟩ = ⟨x, Ay⟩.

The chain of rewrites in the proof is this line.

```lean
/-- If the projector commutes with the Hessian, the reflected Hessian is symmetric. -/
theorem reflected_isSymmetric {H P : Module.End ℝ E} (hH : LinearMap.IsSymmetric H)
    (hP : IsOrthProjector P) (hc : P * H = H * P) :
    LinearMap.IsSymmetric (reflected H P) := by
  have hPH : ∀ x, P (H x) = H (P x) := fun x => LinearMap.congr_fun hc x
  intro x y
  rw [reflected_apply, reflected_apply, inner_sub_left, inner_sub_right,
    real_inner_smul_left, real_inner_smul_right, hP.1 (H x) y, hH x y, hH x (P y), ← hPH y]
```

Q: Suppose A is positive definite. Why must P pick out precisely the negative modes? Couldn't it contain half of one?

A: Take Hv = μv and split v into w = v − Pv and u = Pv. Since P commutes with H, both parts satisfy the same eigenvalue equation, Hw = μw and Hu = μu. Also Pw = 0 and Pu = u, so

Aw = μw, ⟨w, Aw⟩ = μ‖w‖²

Au = −μu, ⟨u, Au⟩ = −μ‖u‖².

If μ < 0, a nonzero w would violate positivity, so Pv = v. If μ ≥ 0, a nonzero u would violate it, so Pv = 0. A mode is therefore reversed entirely or not at all.

The docstring below doesn't repeat that P commutes with H, but the statement needs it; it is the hypothesis `hc`. In the proof, each `hA` is one of the two equations for A, and `nlinarith` finds the contradiction in sign.

```lean
/-- If the reflected Hessian is positive definite, the projector fixes every eigenvector of the
Hessian with negative eigenvalue and annihilates every other eigenvector. -/
theorem projector_on_eigenvector {H P : Module.End ℝ E} (hP : IsOrthProjector P)
    (hc : P * H = H * P) (hpos : IsPosDef (reflected H P)) {v : E} {μ : ℝ}
    (hv : H v = μ • v) : (μ < 0 → P v = v) ∧ (0 ≤ μ → P v = 0) := by
  have hPP : ∀ x, P (P x) = P x := fun x => LinearMap.congr_fun hP.2 x
  have hPH : ∀ x, P (H x) = H (P x) := fun x => LinearMap.congr_fun hc x
  constructor
  · intro hμ
    by_contra hne
    -- the part of `v` outside the range of `P` would keep its negative curvature
    have hw : v - P v ≠ 0 := fun h => hne (sub_eq_zero.mp h).symm
    have hA : reflected H P (v - P v) = μ • (v - P v) := by
      rw [reflected_apply, map_sub, ← hPH, hv]
      simp only [map_sub, map_smul, hPP]
      module
    have h := hpos _ hw
    rw [hA, real_inner_smul_right, real_inner_self_eq_norm_sq] at h
    nlinarith [mul_nonneg (neg_nonneg.mpr hμ.le) (sq_nonneg ‖v - P v‖)]
  · intro hμ
    by_contra hne
    -- the part of `v` inside the range of `P` would have its curvature reversed in sign
    have hA : reflected H P (P v) = (-μ) • P v := by
      rw [reflected_apply, ← hPH, hv]
      simp only [map_smul, hPP]
      module
    have h := hpos _ hne
    rw [hA, real_inner_smul_right, real_inner_self_eq_norm_sq] at h
    nlinarith [mul_nonneg hμ (sq_nonneg ‖P v‖)]
```

Q: Now the other direction. Suppose P has the right range. What does A do to a mode?

A: It replaces the eigenvalue by its absolute value:

Av = |μ|v.

For μ < 0, v lies in the range of P, so Pv = v and Av = μv − 2μv = −μv. For μ ≥ 0, compare v with any w satisfying Hw = νw, ν < 0:

μ⟨v, w⟩ = ⟨Hv, w⟩ = ⟨v, Hw⟩ = ν⟨v, w⟩.

Since μ ≠ ν, the inner product vanishes, and v is orthogonal to the whole unstable space. But Pv lies in that space, so

‖Pv‖² = ⟨v, P(Pv)⟩ = ⟨v, Pv⟩ = 0,

and Av = μv. The step from single eigenvectors w to their span is the induction in `orth`, which checks zero, sums and multiples.

```lean
/-- If the projector has the unstable space as its range, the reflected Hessian keeps every
eigenvector of the Hessian and replaces its eigenvalue by the absolute value. -/
theorem reflected_eigenvector {H P : Module.End ℝ E} (hH : LinearMap.IsSymmetric H)
    (hP : IsOrthProjector P) (hr : LinearMap.range P = unstableSpace H) {v : E} {μ : ℝ}
    (hv : H v = μ • v) : reflected H P v = |μ| • v := by
  have hPP : ∀ x, P (P x) = P x := fun x => LinearMap.congr_fun hP.2 x
  rcases lt_or_ge μ 0 with h | h
  · have hmem : v ∈ LinearMap.range P := by
      rw [hr]
      exact Submodule.subset_span ⟨μ, h, hv⟩
    obtain ⟨y, hy⟩ := hmem
    have hPv : P v = v := by
      rw [← hy]
      exact hPP y
    rw [reflected_apply, hv, map_smul, hPv, abs_of_neg h]
    module
  · -- `v` is orthogonal to all eigenvectors with negative eigenvalue
    have orth : ∀ w ∈ unstableSpace H, ⟪v, w⟫_ℝ = 0 := by
      intro w hw
      unfold unstableSpace at hw
      induction hw using Submodule.span_induction with
      | mem w hw =>
        obtain ⟨ν, hν, hw⟩ := hw
        have h1 := hH v w
        rw [hv, hw, real_inner_smul_left, real_inner_smul_right] at h1
        have h2 : (μ - ν) * ⟪v, w⟫_ℝ = 0 := by linear_combination h1
        exact (mul_eq_zero.mp h2).resolve_left (by linarith)
      | zero => exact inner_zero_right v
      | add x y _ _ hx hy => rw [inner_add_right, hx, hy, add_zero]
      | smul a x _ hx => rw [real_inner_smul_right, hx, mul_zero]
    have h0 : ⟪P v, P v⟫_ℝ = 0 := by
      rw [hP.1 v (P v), hPP]
      apply orth
      rw [← hr]
      exact LinearMap.mem_range_self P v
    have hPv : P v = 0 := inner_self_eq_zero.mp h0
    rw [reflected_apply, hv, map_smul, hPv, abs_of_nonneg h]
    module
```

Q: That covers eigenvectors. A general displacement is a mixture.

A: In finite dimension a symmetric H has an orthonormal basis of eigenvectors bᵢ with eigenvalues eᵢ. The code calls them normal modes; they are the vibrational normal modes when H is the mass-weighted Hessian. Mathlib's spectral theorem supplies it.

```lean
/-- In finite dimension, a symmetric operator has an orthonormal basis of eigenvectors. -/
theorem exists_normal_modes [FiniteDimensional ℝ E] {H : Module.End ℝ E}
    (hH : LinearMap.IsSymmetric H) :
    ∃ (b : OrthonormalBasis (Fin (Module.finrank ℝ E)) ℝ E)
      (e : Fin (Module.finrank ℝ E) → ℝ), ∀ i, H (b i) = e i • b i :=
  ⟨hH.eigenvectorBasis rfl, hH.eigenvalues rfl, fun i => hH.apply_eigenvectorBasis rfl i⟩
```

Now both directions can be finished. Suppose first that A is positive definite. If Hx = 0, then Ax = 0, so x = 0; H has trivial kernel and, in finite dimension, is invertible. For any x,

Px = Σᵢ ⟨bᵢ, x⟩ Pbᵢ = Σ_{eᵢ<0} ⟨bᵢ, x⟩ bᵢ,

which lies in the unstable space. Conversely, every eigenvector v with negative eigenvalue equals Pv and so lies in the range. The two spaces coincide.

Suppose instead that H is invertible and the range is right. By symmetry of A and the absolute-value rule, ⟨bᵢ, Ax⟩ = ⟨Abᵢ, x⟩ = |eᵢ|⟨bᵢ, x⟩, hence

⟨x, Ax⟩ = Σᵢ |eᵢ| ⟨bᵢ, x⟩².

No eᵢ is zero, and a nonzero x has at least one nonzero coefficient, so the sum is positive.

Q: Where do I find those steps in the proof?

A: `IsUnit H` is invertibility, which the opening rewrite turns into a statement about the kernel. The two inclusions of the ranges come from `le_antisymm`. In the converse, `hterm` is the weighted square for one mode, and `Finset.sum_pos'` needs all terms nonnegative and one strictly positive.

```lean
/-- In finite dimension, for an orthogonal projector commuting with a symmetric Hessian, the
reflected Hessian is positive definite if and only if the Hessian is invertible and the range of the
projector is the span of all eigenvectors with negative eigenvalue. -/
theorem reflected_posDef_iff [FiniteDimensional ℝ E] {H P : Module.End ℝ E}
    (hH : LinearMap.IsSymmetric H) (hP : IsOrthProjector P) (hc : P * H = H * P) :
    IsPosDef (reflected H P) ↔ IsUnit H ∧ LinearMap.range P = unstableSpace H := by
  obtain ⟨b, e, hb⟩ := exists_normal_modes hH
  rw [LinearMap.isUnit_iff_ker_eq_bot, LinearMap.ker_eq_bot']
  constructor
  · intro hpos
    refine ⟨fun x hx => ?_, le_antisymm ?_ ?_⟩
    · by_contra hne
      have h := hpos x hne
      rw [reflected_apply, hx, map_zero, smul_zero, sub_zero, inner_zero_right] at h
      exact lt_irrefl _ h
    · -- expand in normal modes; `P` keeps the unstable ones and removes the others
      rintro _ ⟨x, rfl⟩
      rw [← b.sum_repr x, map_sum]
      refine Submodule.sum_mem _ fun i _ => ?_
      rw [map_smul]
      apply Submodule.smul_mem
      have hi := projector_on_eigenvector hP hc hpos (hb i)
      rcases lt_or_ge (e i) 0 with h | h
      · rw [hi.1 h]
        exact Submodule.subset_span ⟨e i, h, hb i⟩
      · rw [hi.2 h]
        exact Submodule.zero_mem _
    · refine Submodule.span_le.mpr ?_
      rintro v ⟨μ, hμ, hv⟩
      exact ⟨v, (projector_on_eigenvector hP hc hpos hv).1 hμ⟩
  · rintro ⟨hinj, hr⟩ x hx
    have he : ∀ i, e i ≠ 0 := fun i h =>
      b.orthonormal.ne_zero i (hinj (b i) (by rw [hb i, h, zero_smul]))
    -- the quadratic form is a sum of squares weighted by the absolute eigenvalues
    have hterm : ∀ i, ⟪x, b i⟫_ℝ * ⟪b i, reflected H P x⟫_ℝ = |e i| * ⟪b i, x⟫_ℝ ^ 2 := by
      intro i
      rw [← reflected_isSymmetric hH hP hc (b i) x, reflected_eigenvector hH hP hr (hb i),
        real_inner_smul_left, real_inner_comm (b i) x]
      ring
    rw [← b.sum_inner_mul_inner x (reflected H P x), Finset.sum_congr rfl fun i _ => hterm i]
    have hex : ∃ i, ⟪b i, x⟫_ℝ ≠ 0 := by
      by_contra hall
      push Not at hall
      apply hx
      rw [← b.sum_repr' x]
      exact Finset.sum_eq_zero fun i _ => by rw [hall i, zero_smul]
    obtain ⟨i, hi⟩ := hex
    exact Finset.sum_pos' (fun j _ => by positivity)
      ⟨i, Finset.mem_univ i, mul_pos (abs_pos.mpr (he i)) (by positivity)⟩
```

Q: My molecule has translations and rotations. Its Cartesian Hessian is singular at a stationary point.

A: Then the theorem says that no commuting projector makes A positive definite on the full Cartesian space. Let `E` be the space of internal displacements, with translations and rotations removed. A zero eigenvalue that remains there is a genuinely flat direction to second order, and reversing its sign does nothing.

Q: Does the commutation hypothesis matter? My eigenvectors are never fully converged.

A: It does. In two dimensions take H = diag(−1, 1) and let P project onto the unit vector (2, 1)/√5. Then

A = (1/5) [[3, −4], [4, 3]], ⟨x, Ax⟩ = (3/5)‖x‖².

The form is positive, yet the range of P is not the unstable direction (1, 0). Here P doesn't commute with H, and A isn't symmetric. So without commutation, positivity no longer identifies the range. For your search this is mildly good news: in this example a visibly tilted mode still gives a positive form. The theorem itself describes exact eigenvectors, for which VVᵀ does commute with H.

Q: Could two different sets of reversed modes both work at the same stationary point?

A: Only if they span the same space, as two choices of eigenvectors for a degenerate negative eigenvalue do. The projector itself is unique: if two projectors commute with H and both work, each fixes every bᵢ with eᵢ < 0 and annihilates the rest, so they agree on a basis and are equal. In particular, k has to be the number of negative eigenvalues, counted with multiplicity. With k = 0 you have P = 0 and ordinary minimisation.

```lean
/-- At most one orthogonal projector commuting with the Hessian makes the reflected Hessian
positive definite. -/
theorem climbing_projector_unique [FiniteDimensional ℝ E] {H P Q : Module.End ℝ E}
    (hH : LinearMap.IsSymmetric H) (hP : IsOrthProjector P) (hQ : IsOrthProjector Q)
    (hPc : P * H = H * P) (hQc : Q * H = H * Q)
    (hPpos : IsPosDef (reflected H P)) (hQpos : IsPosDef (reflected H Q)) : P = Q := by
  obtain ⟨b, e, hb⟩ := exists_normal_modes hH
  -- both projectors act in the same way on every normal mode
  refine b.toBasis.ext fun i => ?_
  rw [b.coe_toBasis]
  have h1 := projector_on_eigenvector hP hPc hPpos (hb i)
  have h2 := projector_on_eigenvector hQ hQc hQpos (hb i)
  rcases lt_or_ge (e i) 0 with h | h
  · rw [h1.1 h, h2.1 h]
  · rw [h1.2 h, h2.2 h]
```

Q: I'd like to see one case with numbers, beyond a single reversed mode.

A: An index-two saddle in three dimensions will do. Diagonal operators are defined first.

```lean
/-- The operator on three-dimensional space that multiplies the coordinates by `d`. -/
def diagOp (d : Fin 3 → ℝ) : Module.End ℝ (EuclideanSpace ℝ (Fin 3)) where
  toFun x := WithLp.toLp 2 fun i => d i * x i
  map_add' x y := by ext i; simp [mul_add]
  map_smul' a x := by ext i; simp [mul_left_comm]
```

Take H = diag(−1, −2, 3) and P = diag(1, 1, 0). Diagonal operators are symmetric and commute, and P² = P. With coordinates numbered from zero, as in the code,

⟨x, Ax⟩ = x₀² + 2x₁² + 3x₂².

This is `hval`. If it weren't positive, all three squares would vanish and x would be zero.

```lean
/-- The Hessian `diag(-1, -2, 3)` is symmetric, `diag(1, 1, 0)` is an orthogonal projector commuting
with it, and their reflected Hessian is positive definite. -/
theorem reflected_posDef_witness :
    LinearMap.IsSymmetric (diagOp ![-1, -2, 3]) ∧ IsOrthProjector (diagOp ![1, 1, 0]) ∧
      diagOp ![1, 1, 0] * diagOp ![-1, -2, 3] = diagOp ![-1, -2, 3] * diagOp ![1, 1, 0] ∧
      IsPosDef (reflected (diagOp ![-1, -2, 3]) (diagOp ![1, 1, 0])) := by
  have hs : ∀ d, LinearMap.IsSymmetric (diagOp d) := by
    intro d x y
    simp only [diagOp, LinearMap.coe_mk, AddHom.coe_mk, PiLp.inner_apply]
    refine Finset.sum_congr rfl fun i _ => ?_
    simp only [RCLike.inner_apply, conj_trivial]
    ring
  refine ⟨hs _, ⟨hs _, ?_⟩, ?_, ?_⟩
  · refine LinearMap.ext fun x => ?_
    ext i
    fin_cases i <;> simp [diagOp]
  · refine LinearMap.ext fun x => ?_
    ext i
    fin_cases i <;> simp [diagOp]
  · intro x hx
    have hval : ⟪x, reflected (diagOp ![-1, -2, 3]) (diagOp ![1, 1, 0]) x⟫_ℝ
        = x 0 ^ 2 + 2 * x 1 ^ 2 + 3 * x 2 ^ 2 := by
      rw [reflected_apply]
      simp [diagOp, PiLp.inner_apply, Fin.sum_univ_three]
      ring
    rw [hval]
    by_contra h
    have p0 := sq_nonneg (x 0)
    have p1 := sq_nonneg (x 1)
    have p2 := sq_nonneg (x 2)
    have h0 : x 0 = 0 := (pow_eq_zero_iff two_ne_zero).mp (by linarith)
    have h1 : x 1 = 0 := (pow_eq_zero_iff two_ne_zero).mp (by linarith)
    have h2 : x 2 = 0 := (pow_eq_zero_iff two_ne_zero).mp (by linarith)
    apply hx
    ext i
    fin_cases i
    exacts [h0, h1, h2]

end

end HighIndexClimbing
```

Q: So what should I check when a search has stopped?

A: First check that the gradient g is zero within your tolerance, since a search can also stop away from a stationary point. Then diagonalise H on the internal space at the final geometry. Check that no eigenvalue is zero within your tolerance, that exactly k are negative, and that the columns of V span their eigenvectors. The theorem concerns the Hessian at that one point; it doesn't say whether a search started far away will get there.

```lean
#print axioms HighIndexClimbing.reflected_posDef_iff
#print axioms HighIndexClimbing.climbing_projector_unique
```

```
'HighIndexClimbing.reflected_posDef_iff' depends on axioms: [propext, Classical.choice, Quot.sound]
'HighIndexClimbing.climbing_projector_unique' depends on axioms: [propext, Classical.choice, Quot.sound]
```
